import Mathlib

/-!
# Completing the square in the Lévy construction and in staging

The imaginary-time path of a free particle of mass m has a Gaussian weight: a stretch of duration s with displacement d contributes exp(−m d²/(2ħ²s)). The theorems complete the square in the exponent for two adjoining stretches, in one Cartesian component.

In the Lévy construction, a and b are the fixed end positions, x is the intermediate position, s is the time from a to x, and r is the remaining time from x to b. The common factor −m/(2ħ²) is omitted.

In staging, the path consists of beads separated by equal time steps τ. Here x1, xk and xn are the positions of beads 1, k and k + 1, and the bead index k is treated as a real number. The common factor −m/(2ħ²τ) is omitted.
-/

open Real

namespace CompletingTheSquareInTheL

/-- For positive times s and r, the sum (x − a)²/s + (b − x)²/r from two free propagators equals (s + r)/(s r) times the squared displacement of x from the interpolated position a + (b − a)s/(s + r), plus the term (b − a)²/(s + r), which does not depend on x. -/
theorem levy_bridge_completed_square (x a b s r : ℝ) (hs : 0 < s) (hr : 0 < r) :
    (x - a) ^ 2 / s + (b - x) ^ 2 / r = (s + r) * (x - a - (b - a) * s / (s + r)) ^ 2 / (s * r) + (b - a) ^ 2 / (s + r) := by
  field_simp
  ring

/-- For k > 0 and k ≠ 1, the spring terms (xk − x1)²/(k − 1) and (xn − xk)² add up to k/(k − 1) times the square of the staging coordinate xk − ((k − 1)xn + x1)/k, plus the spring term (xn − x1)²/k joining bead 1 directly to bead k + 1. -/
theorem staging_completed_square (x1 xk xn k : ℝ) (hk : 0 < k) (hne : k - 1 ≠ 0) :
    (xk - x1) ^ 2 / (k - 1) + (xn - xk) ^ 2 = k / (k - 1) * (xk - ((k - 1) * xn + x1) / k) ^ 2 + (xn - x1) ^ 2 / k := by
  field_simp
  ring

end CompletingTheSquareInTheL
